import Mathlib

/-!
# Cubic anharmonicity at the atomic sites of the diamond structure

An atom in a crystal of the diamond structure, displaced by (x, y, z) from its site, has the potential energy al·(x² + y² + z²)/2 + β·x·y·z, with al > 0 and b = |β| > 0. On a sphere of radius r around the site, the lowest potential energy is al·r²/2 − b·r³/(3√3).

For neutron scattering by the nuclei, all with the same real scattering length, the atoms are taken to move classically and independently in such potentials, with al, β and the cell edge independent of temperature. To first order in β, reflections with even, nonzero h, k, l and h + k + l = 4n + 2 (n an integer) then have an amplitude whose magnitude is proportional to t²·exp(−w·t). Here t is the absolute temperature and w = k_B·Q²/(2·al), with Q the length of the scattering vector and k_B the Boltzmann constant.
-/

open Real

namespace CubicAnharmonicityAtTheAtomicSites

/-- The lowest potential energy on a sphere around the site, as a function of the radius r, has zero derivative at r = √3·al/b. -/
theorem lowest_potential_stationary_at_radius (b al : ℝ) (hb : 0 < b) (hal : 0 < al) :
    deriv (fun r ↦ al * r ^ 2 / 2 - b * r ^ 3 / (3 * √3)) (√3 * al / b) = 0 := by
  have hder : HasDerivAt (fun r ↦ al * r ^ 2 / 2 - b * r ^ 3 / (3 * √3)) _ (√3 * al / b) :=
    ((((hasDerivAt_id' _).fun_pow 2).const_mul al).div_const 2).fun_sub ((((hasDerivAt_id' _).fun_pow 3).const_mul b).div_const (3 * √3))
  rw [hder.deriv]
  grind

/-- On the sphere of radius √3·al/b, the lowest potential energy is al³/(2b²). -/
theorem lowest_potential_at_stationary_radius (b al : ℝ) (hb : 0 < b) (hal : 0 < al) :
    al * (√3 * al / b) ^ 2 / 2 - b * (√3 * al / b) ^ 3 / (3 * √3) = al ^ 3 / (2 * b ^ 2) := by
  field_simp
  rw [Real.sq_sqrt (by positivity)]
  ring

/-- The logarithmic derivative of the amplitude's temperature dependence t²·exp(−w·t), taken with respect to ln t, is 2 − w·t. -/
theorem log_derivative_of_amplitude_in_temperature (w t : ℝ) (hw : 0 < w) (ht : 0 < t) :
    t * deriv (fun t ↦ log (t ^ 2 * exp ((-w) * t))) t = 2 - w * t := by
  have hder : HasDerivAt (fun t ↦ log (t ^ 2 * exp ((-w) * t))) _ t :=
    (((hasDerivAt_id' _).fun_pow 2).fun_mul ((hasDerivAt_id' _).const_mul (-w)).exp).log (by positivity)
  rw [hder.deriv]
  field_simp
  ring

end CubicAnharmonicityAtTheAtomicSites
